import Mathlib

/-!
# Flux exponents of the island density under attachment barriers

Atoms deposited at flux F diffuse on a surface and form compact islands, whose edges take up adatoms at a rate proportional to the uniform adatom density n. The number m is the critical size: a cluster of m + 1 atoms is stable, and stable islands appear at a rate proportional to nᵐ⁺¹. The islands have equal radii. Up to a coverage θₓ ∝ F^(3/(m+5)) all atoms stay in the adatom gas; afterwards the islands hold the whole deposit and capture balances arrival.

For m ≥ 2, at fixed coverage and small flux, the island density then scales as F^((2m+1)/(m+5)). Spreading the final nucleation rate over the whole coverage interval would give F^(2m/(m+3)) instead. The theorems are identities between such exponents, for real m > 0.
-/

open Real

namespace FluxExponentsOfTheIslandDensity

/-- With θₓ ∝ F^(3/(m+5)), the product Fᵐ · θₓ^(−(m−1)/2) has the flux exponent (2m+1)(m+3)/(2(m+5)). -/
theorem flux_exponent_of_nucleation_integral (m : ℝ) (hm : 0 < m) :
    m - (m - 1) / 2 * 3 / (m + 5) = (2 * m + 1) * (m + 3) / (2 * (m + 5)) := by
  field_simp
  ring

/-- The exponent 2m/(m+3) from the spread-out nucleation rate minus the exponent (2m+1)/(m+5) equals 3(m−1)/((m+3)(m+5)). -/
theorem difference_of_island_density_exponents (m : ℝ) (hm : 0 < m) :
    2 * m / (m + 3) - (2 * m + 1) / (m + 5) = 3 * (m - 1) / ((m + 3) * (m + 5)) := by
  field_simp
  ring

end FluxExponentsOfTheIslandDensity
